import Mathlib

/-!
# Resonant cross section and saturation intensity of a two-level atom

A closed two-level atom at rest in vacuum is driven by classical monochromatic light polarised along its real transition dipole dd, in the electric-dipole and rotating-wave approximations. In SI units, w is the angular transition frequency, ls = 2π·cc/w the wavelength, hb the reduced Planck constant, ep the vacuum permittivity and cc the speed of light. G is the excited population's decay rate, and ga the coherence decay rate: half the population decay rate plus pure dephasing.

The following expressions are taken as premises. The steady optical Bloch equations give the saturation intensity Isym = ep·cc·hb²·G·ga/(2·dd²) and the weak-light resonant cross section hb·w·G/(2·Isym). Fermi's golden rule gives the free-space value of G, the spontaneous emission rate Gr = w³·dd²/(3π·ep·hb·cc³). By Larmor's formula, an oscillating dipole radiates w⁴/(12π·ep·cc³) times its squared amplitude. The atom's mean dipole has amplitude 2·dd times the modulus of the coherence.
-/

open Real

namespace ResonantCrossSectionAndSaturationIntensity

/-- The weak-light resonant cross section hb·w·G/(2·Isym) equals w·dd²/(ep·cc·hb·ga). -/
theorem resonant_cross_section_in_terms_of_dipole (G ga w dd hb ep cc Isym : ℝ) (hG : 0 < G) (hga : 0 < ga) (hw : 0 < w) (hdd : 0 < dd)
    (hhb : 0 < hb) (hep : 0 < ep) (hcc : 0 < cc)
    (eIsym : Isym = ep * cc * hb ^ 2 * G * ga / (2 * dd ^ 2)) :
    hb * w * G / (2 * Isym) = w * dd ^ 2 / (ep * cc * hb * ga) := by
  subst eIsym
  field_simp

/-- With the free-space spontaneous emission rate Gr, the weak-light resonant cross section equals 3·ls²/(2π) times the ratio Gr/(2·ga). -/
theorem resonant_cross_section_in_terms_of_wavelength (ga w dd hb ep cc Gr ls : ℝ) (hga : 0 < ga) (hw : 0 < w) (hdd : 0 < dd) (hhb : 0 < hb)
    (hep : 0 < ep) (hcc : 0 < cc) (eGr : Gr = w ^ 3 * dd ^ 2 / (3 * π * ep * hb * cc ^ 3))
    (els : ls = 2 * π * cc / w) :
    w * dd ^ 2 / (ep * cc * hb * ga) = 3 * ls ^ 2 / (2 * π) * Gr / (2 * ga) := by
  subst els eGr
  field_simp

/-- For an atom decaying at the free-space rate Gr, the saturation intensity equals π·h·cc·Gr/(3·ls³) times the ratio 2·ga/Gr, where h = 2π·hb is the Planck constant. -/
theorem saturation_intensity_in_terms_of_wavelength (ga w dd hb ep cc Gr ls : ℝ) (hga : 0 < ga) (hw : 0 < w) (hdd : 0 < dd) (hhb : 0 < hb)
    (hep : 0 < ep) (hcc : 0 < cc) (eGr : Gr = w ^ 3 * dd ^ 2 / (3 * π * ep * hb * cc ^ 3))
    (els : ls = 2 * π * cc / w) :
    ep * cc * hb ^ 2 * Gr * ga / (2 * dd ^ 2) = π * (2 * π * hb) * cc * Gr / (3 * ls ^ 3) * (2 * ga / Gr) := by
  subst els eGr
  field_simp

/-- The Larmor expression for the dipole amplitude 2·dd, which multiplies the squared modulus of the coherence in the power radiated by the mean dipole, equals the photon energy hb·w times the spontaneous emission rate Gr. -/
theorem larmor_power_coefficient_eq_photon_energy_mul_decay_rate (w dd hb ep cc Gr : ℝ) (hw : 0 < w) (hdd : 0 < dd) (hhb : 0 < hb) (hep : 0 < ep)
    (hcc : 0 < cc) (eGr : Gr = w ^ 3 * dd ^ 2 / (3 * π * ep * hb * cc ^ 3)) :
    w ^ 4 * (2 * dd) ^ 2 / (12 * π * ep * cc ^ 3) = hb * w * Gr := by
  subst eGr
  field_simp
  ring

end ResonantCrossSectionAndSaturationIntensity
